import Mathlib

/-!
# Net growth rate of a magnesium film: adatom density, equilibrium flux and doubled supply

A magnesium film with parallel atomic steps receives atoms from a beam or vapour. Every arriving atom becomes an adatom, which diffuses on the terrace and either desorbs or reaches a step. Adatoms are dilute, and the steps hold the density beside them at its equilibrium value. The net growth rate is then proportional to f − fe, where f is the arriving flux (atoms per area and time) and fe is the flux at which vapour and crystal are in equilibrium.

ta is the mean time before an adatom desorbs, la = √(D·ta) is the diffusion length with surface diffusion coefficient D, and L is the distance between neighbouring steps. t is the surface temperature, t0 a reference temperature, and hk the sublimation enthalpy per atom divided by Boltzmann's constant. The vapour is ideal, the crystal's volume per atom is negligible beside the vapour's, and hk is constant.
-/

open Real

namespace NetGrowthRateOfAMagnesium

/-- Let x be the distance from the middle of a terrace, so that x = L/2 at the step. There the adatom density f·ta − (f − fe)·ta·cosh(x/la)/cosh(L/(2·la)) equals the equilibrium density fe·ta. -/
theorem adatom_density_at_step_eq_equilibrium (f fe ta la L : ℝ) (hf : 0 < f) (hfe : 0 < fe) (hta : 0 < ta) (hla : 0 < la) (hL : 0 < L) :
    f * ta - (f - fe) * ta * cosh (L / 2 / la) / cosh (L / (2 * la)) = fe * ta := by
  field_simp
  ring

/-- The equilibrium flux depends on temperature through the factor exp(−hk·(1/t − 1/t0))/√t. The derivative of the logarithm of this factor with respect to t is hk/t² − 1/(2·t). -/
theorem deriv_log_equilibrium_flux (t t0 hk : ℝ) (ht : 0 < t) (ht0 : 0 < t0) (hhk : 0 < hk) :
    deriv (fun t ↦ log (exp ((-hk) * (1 / t - 1 / t0)) / √t)) t = hk / t ^ 2 - 1 / (2 * t) := by
  have hder : HasDerivAt (fun t ↦ log (exp ((-hk) * (1 / t - 1 / t0)) / √t)) _ t :=
    (((((hasDerivAt_const _ 1).fun_div (hasDerivAt_id' _) (by positivity)).sub_const (1 / t0)).const_mul (-hk)).exp.fun_div ((hasDerivAt_id' _).sqrt (by positivity)) (by positivity)).log (by positivity)
  rw [hder.deriv]
  field_simp
  rw [Real.sq_sqrt (by positivity)]
  ring

/-- When the arriving flux is doubled at fixed fe, the ratio of the new net rate to the old one, (2·f − fe)/(f − fe), equals 2 + fe/(f − fe), provided f differs from fe. -/
theorem net_rate_ratio_of_doubled_flux (f fe : ℝ) (hf : 0 < f) (hfe : 0 < fe) (hne : f - fe ≠ 0) :
    (2 * f - fe) / (f - fe) = 2 + fe / (f - fe) := by
  field_simp
  ring

end NetGrowthRateOfAMagnesium
